import Mathlib

/-!
# The driven Morse oscillator: rotating frame and standard map

A Morse oscillator with action I has energy H₀(I) = a·I − g·I²/2, where a is the harmonic angular frequency and g = −H₀″ > 0. A field of angular frequency Ω = a−g·J is resonant at action J, and p = I−J. Only the resonant coupling term is kept, with constant amplitude.

An infinite comb of equally spaced, in-phase drive frequencies with equal coupling amplitudes acts as periodic kicks. In the kick identity, a instead denotes that amplitude, b the kick period, and th the oscillator's rotating-frame phase. Each kick adds a·b·sin(th) to p. The variables y = −g·b·p and φ = th+π obey the standard map with strength k = g·a·b². If an invariant curve winds around the (φ, y) cylinder, chord-slope estimates, not proved here, require k < 2 and 2/(2−k) + (2−k)/2 ≤ 2+k.
-/

open Real

namespace TheDrivenMorseOscillatorRotatingFrame

/-- With the drive resonant at action J, the Morse energy in the rotating frame, measured from its value at resonance, is exactly quadratic in p: H₀(J+p) − Ω·p − H₀(J) = −g·p²/2. -/
theorem rotating_frame_morse_energy_is_quadratic (p a g J : ℝ) (ha : 0 < a) (hg : 0 < g) (hJ : 0 < J) :
    a * (J + p) - g * (J + p) ^ 2 / 2 - (a - g * J) * p - (a * J - g * J ^ 2 / 2) = (-g) * p ^ 2 / 2 := by
  ring

/-- A kick that adds a·b·sin(th) to p changes y = −g·b·p into y + k·sin φ, where k = g·a·b² and φ = th + π. -/
theorem kick_takes_standard_map_form (th p a b g : ℝ) (ha : 0 < a) (hb : 0 < b) (hg : 0 < g) :
    (-g) * b * (p + a * b * sin th) = (-g) * b * p + g * a * b ^ 2 * sin (th + π) := by
  simp
  ring

/-- For kick strength k > 0 with k ≠ 2, the difference 2/(2−k) + (2−k)/2 − (2+k) between the two sides of the slope condition for an invariant curve equals (3/2)·k·(k − 4/3)/(2−k). -/
theorem barrier_slope_expression_factorization (k : ℝ) (hk : 0 < k) (hne : 2 - k ≠ 0) :
    2 / (2 - k) + (2 - k) / 2 - (2 + k) = 3 / 2 * k * (k - 4 / 3) / (2 - k) := by
  field_simp
  ring

end TheDrivenMorseOscillatorRotatingFrame
